import Mathlib

/-!
# Bond integrals between p orbitals in the sp³ tight-binding model of the diamond structure

In the diamond structure each atom has four tetrahedrally arranged neighbours on the other sublattice. The tight-binding model uses orthonormal s, x, y, z orbitals, a real, spin-independent Hamiltonian with the crystal's symmetry, and nearest-neighbour coupling only.

The symbol vpps is the bond integral Vppσ between neighbouring p orbitals pointing the same way along the bond; vppp is Vppπ, between parallel p orbitals perpendicular to it. In the Bloch matrix, vxx (Vxx) and vxy (Vxy) are the coefficients of the x–x and x–y couplings between sublattices. Each multiplies one quarter of a sum of the four bond phase factors, signed in the case of vxy. Summing over the bonds gives Vxx = 4(Vppσ + 2Vppπ)/3 and Vxy = 4(Vppσ − Vppπ)/3. The theorems assume these relations, as hypotheses evxx and evxy, and solve them for the bond integrals.
-/

open Real

namespace BondIntegralsBetweenPOrbitalsIn

/-- Given the expressions for Vxx and Vxy in terms of the bond integrals, the σ bond integral is Vppσ = (Vxx + 2Vxy)/4. -/
theorem pp_sigma_integral_from_vxx_and_vxy (vpps vppp vxx vxy : ℝ) (evxx : vxx = 4 * (vpps + 2 * vppp) / 3)
    (evxy : vxy = 4 * (vpps - vppp) / 3) :
    (vxx + 2 * vxy) / 4 = vpps := by
  subst evxy evxx
  ring

/-- Given the expressions for Vxx and Vxy in terms of the bond integrals, the π bond integral is Vppπ = (Vxx − Vxy)/4. -/
theorem pp_pi_integral_from_vxx_and_vxy (vpps vppp vxx vxy : ℝ) (evxx : vxx = 4 * (vpps + 2 * vppp) / 3)
    (evxy : vxy = 4 * (vpps - vppp) / 3) :
    (vxx - vxy) / 4 = vppp := by
  subst evxy evxx
  ring

end BondIntegralsBetweenPOrbitalsIn
